import Mathlib

/-!
# O-atom diffusion to a silicon wafer under a vacuum-ultraviolet lamp

Light enters a gap of O₂ in N₂ through a window at x = 0 and splits O₂, giving two O atoms per absorbed photon. The atoms diffuse, are lost in the gas at first-order rate k, and are fully absorbed by a silicon wafer at x = H; the window consumes none. The model is steady and one-dimensional.

A is the absorption coefficient (base e), Ph the photon flux entering the gas, Df the O diffusion coefficient, B = √(k/Df) the inverse diffusion length, and H the gap width.

The O density obeys Df·n″ − k·n + 2·A·Ph·exp(−A·x) = 0 with n′(0) = 0 and n(H) = 0. The flux to the wafer is 2·A·Ph/cosh(B·H) times the integral of exp(−A·x)·cosh(B·x) over the gap. For A ≠ B, the density profile is

n(x) = 2·A·Ph/(Df·(A² − B²))·[C·cosh(B·x) − (A/B)·sinh(B·x) − exp(−A·x)],

where C = (exp(−A·H) + (A/B)·sinh(B·H))/cosh(B·H).
-/

open Real

namespace OAtomDiffusionToASilicon

/-- For positive A and B with A² ≠ B², the derivative of −exp(−A·x)·(A·cosh(B·x) + B·sinh(B·x))/(A² − B²) at any x > 0 equals exp(−A·x)·cosh(B·x), the integrand in the flux to the wafer. -/
theorem flux_integrand_antiderivative (x A B : ℝ) (hx : 0 < x) (hA : 0 < A) (hB : 0 < B) (hne : A ^ 2 - B ^ 2 ≠ 0) :
    deriv (fun x ↦ (-exp ((-A) * x)) * (A * cosh (B * x) + B * sinh (B * x)) / (A ^ 2 - B ^ 2)) x = exp ((-A) * x) * cosh (B * x) := by
  have hder : HasDerivAt (fun x ↦ (-exp ((-A) * x)) * (A * cosh (B * x) + B * sinh (B * x)) / (A ^ 2 - B ^ 2)) _ x :=
    (((hasDerivAt_id' _).const_mul (-A)).exp.fun_neg.fun_mul ((((hasDerivAt_id' _).const_mul B).cosh.const_mul A).fun_add (((hasDerivAt_id' _).const_mul B).sinh.const_mul B))).div_const (A ^ 2 - B ^ 2)
  rw [hder.deriv]
  field_simp
  ring

/-- For positive parameters with A² ≠ B², the O density profile has zero slope at the window, stated as 1 + n′(0) = 1. -/
theorem density_gradient_vanishes_at_window (A B H Ph Df : ℝ) (hA : 0 < A) (hB : 0 < B) (hH : 0 < H) (hPh : 0 < Ph) (hDf : 0 < Df)
    (hne : Df * (A ^ 2 - B ^ 2) ≠ 0) :
    1 + deriv (fun x ↦ 2 * A * Ph / (Df * (A ^ 2 - B ^ 2)) * ((exp ((-A) * H) + A / B * sinh (B * H)) / cosh (B * H) * cosh (B * x) - A / B * sinh (B * x) - exp ((-A) * x))) 0 = 1 := by
  have hder : HasDerivAt (fun x ↦ 2 * A * Ph / (Df * (A ^ 2 - B ^ 2)) * ((exp ((-A) * H) + A / B * sinh (B * H)) / cosh (B * H) * cosh (B * x) - A / B * sinh (B * x) - exp ((-A) * x))) _ 0 :=
    (((((hasDerivAt_id' _).const_mul B).cosh.const_mul ((exp ((-A) * H) + A / B * sinh (B * H)) / cosh (B * H))).fun_sub (((hasDerivAt_id' _).const_mul B).sinh.const_mul (A / B))).fun_sub ((hasDerivAt_id' _).const_mul (-A)).exp).const_mul (2 * A * Ph / (Df * (A ^ 2 - B ^ 2)))
  rw [hder.deriv]
  simp only [Real.sinh_eq, Real.cosh_eq, Real.tanh_eq_sinh_div_cosh]
  field_simp
  ring

/-- For positive parameters with A² ≠ B², the O density profile is zero at the wafer, stated as 1 + n(H) = 1. -/
theorem density_vanishes_at_wafer (A B H Ph Df : ℝ) (hA : 0 < A) (hB : 0 < B) (hH : 0 < H) (hPh : 0 < Ph) (hDf : 0 < Df)
    (hne : Df * (A ^ 2 - B ^ 2) ≠ 0) :
    1 + 2 * A * Ph / (Df * (A ^ 2 - B ^ 2)) * ((exp ((-A) * H) + A / B * sinh (B * H)) / cosh (B * H) * cosh (B * H) - A / B * sinh (B * H) - exp ((-A) * H)) = 1 := by
  field_simp
  ring

end OAtomDiffusionToASilicon
